import Mathlib

/-!
# Dose noise amplification in a joint dose and etch correction of two line pitches

Two line pitches share one exposure dose and one etch time. Their widths respond linearly, with sensitivity vectors D = (D₁, D₂) to dose and H = (H₁, H₂) to etch time, enclosing the angle θ. Width readings have independent zero-mean errors of standard deviation u. Amplification means the variance of the dose estimate divided by u²/|D|².

With r = D₂/D₁, the mismatch ep is defined by H₂/H₁ = r(1 + ep). Fitting dose and etch time freely by least squares gives the amplification
A = (1 + r²)²/(r²·ep²) + 2(1 + r²)/ep + 1 + r².

If the etch-time departure is random, independent of the reading errors, with zero mean and known standard deviation τ, the best linear unbiased dose estimate has amplification B = (1 + q)/(q + w), where q = u²/(τ²|H|²) and w = sin²θ. Both formulas are taken as premises.
-/

open Real

namespace DoseNoiseAmplificationInAJoint

/-- For a positive mismatch ep, the amplification A of the free joint fit, evaluated at the sensitivity ratio r = 1/√(1 + ep), equals (1 + 2/ep)². -/
theorem free_fit_amplification_at_ratio_inv_sqrt_one_add_mismatch (ep : ℝ) (hep : 0 < ep) :
    (1 + (1 / √(1 + ep)) ^ 2) ^ 2 / ((1 / √(1 + ep)) ^ 2 * ep ^ 2) + 2 * (1 + (1 / √(1 + ep)) ^ 2) / ep + 1 + (1 / √(1 + ep)) ^ 2 = (1 + 2 / ep) ^ 2 := by
  field_simp
  rw [Real.sq_sqrt (by positivity)]
  ring

/-- For fixed w = sin²θ > 0, the derivative of the amplification B = (1 + q)/(q + w) with respect to q at q = 0 is −(1 − w)/w², that is −cos²θ/sin⁴θ. -/
theorem known_spread_amplification_slope_at_q_zero (w : ℝ) (hw : 0 < w) (hne : 0 + w ≠ 0) :
    deriv (fun q ↦ (1 + q) / (q + w)) 0 = (-(1 - w)) / w ^ 2 := by
  have hder : HasDerivAt (fun q ↦ (1 + q) / (q + w)) _ 0 :=
    ((hasDerivAt_id' _).const_add 1).fun_div ((hasDerivAt_id' _).add_const w) (by positivity)
  rw [hder.deriv]
  ring

end DoseNoiseAmplificationInAJoint
